import Mathlib

/-!
# Kepler, revival and super-revival times of Rydberg wave packets

One electron is bound to a fixed core of charge Zs. In atomic units, its Rydberg levels have energies −Zs²/(2n²), where n is the effective quantum number: the principal quantum number minus a constant quantum defect. A radial wave packet superposes neighbouring levels around a central level n with energy En. A level at offset y (physically an integer, here any positive real) accumulates in time tt the relative phase (its energy − En)·tt.

The Kepler, revival and super-revival times are Tc = 2πn³/Zs², Tr = (2n/3)Tc and Ts = (3n/4)Tr.

With x = y/n, gx is g(x) = [1 − 1/(1+x)²]/2, the energy above En in units of Zs²/n². Rm1, Rm2 and Rm3 are the remainders of g after subtracting the first one, two and three terms of x − 3x²/2 + 2x³.
-/

open Real

namespace KeplerRevivalAndSuperRevivalTimes

/-- The derivative of the level energy −Zs²/(2n²) with respect to the effective quantum number n is Zs²/n³. -/
theorem deriv_level_energy (n Zs : ℝ) (hn : 0 < n) (hZs : 0 < Zs) :
    deriv (fun n ↦ (-Zs ^ 2) / (2 * n ^ 2)) n = Zs ^ 2 / n ^ 3 := by
  have hder : HasDerivAt (fun n ↦ (-Zs ^ 2) / (2 * n ^ 2)) _ n :=
    (hasDerivAt_const _ (-Zs ^ 2)).fun_div (((hasDerivAt_id' _).fun_pow 2).const_mul 2) (by positivity)
  rw [hder.deriv]
  field_simp
  ring

/-- Dividing 2π by the derivative of the level energy with respect to n gives the Kepler time Tc = 2πn³/Zs². -/
theorem two_pi_div_energy_deriv_eq_kepler_time (n Zs Tc : ℝ) (hn : 0 < n) (hZs : 0 < Zs)
    (hne : deriv (fun n ↦ (-Zs ^ 2) / (2 * n ^ 2)) n ≠ 0) (eTc : Tc = 2 * π * n ^ 3 / Zs ^ 2) :
    2 * π / deriv (fun n ↦ (-Zs ^ 2) / (2 * n ^ 2)) n = Tc := by
  subst eTc
  have hder : HasDerivAt (fun n ↦ (-Zs ^ 2) / (2 * n ^ 2)) _ n :=
    (hasDerivAt_const _ (-Zs ^ 2)).fun_div (((hasDerivAt_id' _).fun_pow 2).const_mul 2) (by positivity)
  rw [hder.deriv]
  field_simp
  ring

/-- The revival time Tr = (2n/3)Tc equals 4πn⁴/(3Zs²). -/
theorem revival_time_closed_form (n Zs Tc Tr : ℝ) (hn : 0 < n) (hZs : 0 < Zs) (eTc : Tc = 2 * π * n ^ 3 / Zs ^ 2)
    (eTr : Tr = 2 * n / 3 * Tc) :
    Tr = 4 * π * n ^ 4 / (3 * Zs ^ 2) := by
  subst eTr eTc
  ring

/-- The super-revival time Ts = (3n/4)Tr equals πn⁵/Zs². -/
theorem super_revival_time_closed_form (n Zs Tc Tr Ts : ℝ) (hn : 0 < n) (hZs : 0 < Zs) (eTc : Tc = 2 * π * n ^ 3 / Zs ^ 2)
    (eTr : Tr = 2 * n / 3 * Tc) (eTs : Ts = 3 * n / 4 * Tr) :
    Ts = π * n ^ 5 / Zs ^ 2 := by
  subst eTs eTr eTc
  ring

/-- At a positive time tt, the phase of a level at positive offset y, relative to the central level, is exactly 2πn·(tt/Tc)·g(y/n). -/
theorem relative_phase_eq_scaled_energy_form (n Zs y tt En Tc : ℝ) (hn : 0 < n) (hZs : 0 < Zs) (hy : 0 < y) (htt : 0 < tt)
    (eEn : En = (-Zs ^ 2) / (2 * n ^ 2)) (eTc : Tc = 2 * π * n ^ 3 / Zs ^ 2) :
    ((-Zs ^ 2) / (2 * (n + y) ^ 2) - En) * tt = 2 * π * n * (tt / Tc) * ((1 - 1 / (1 + y / n) ^ 2) / 2) := by
  subst eTc eEn
  field_simp
  ring

/-- For x > 0, the scaled energy difference g(x) equals x(2+x)/(2(1+x)²). -/
theorem scaled_energy_as_single_fraction (x gx : ℝ) (hx : 0 < x) (egx : gx = (1 - 1 / (1 + x) ^ 2) / 2) :
    gx = x * (2 + x) / (2 * (1 + x) ^ 2) := by
  subst egx
  field_simp
  ring

/-- For x > 0, subtracting the linear term x from g(x) leaves Rm1 = −x²(3+2x)/(2(1+x)²). -/
theorem scaled_energy_remainder_after_linear_term (x Rm1 gx : ℝ) (hx : 0 < x) (eRm1 : Rm1 = (-x ^ 2) * (3 + 2 * x) / (2 * (1 + x) ^ 2))
    (egx : gx = (1 - 1 / (1 + x) ^ 2) / 2) :
    gx - x = Rm1 := by
  subst egx eRm1
  field_simp
  ring

/-- For x > 0, subtracting x − 3x²/2 from g(x) leaves Rm2 = x³(4+3x)/(2(1+x)²). -/
theorem scaled_energy_remainder_after_quadratic_term (x Rm2 gx : ℝ) (hx : 0 < x) (eRm2 : Rm2 = x ^ 3 * (4 + 3 * x) / (2 * (1 + x) ^ 2))
    (egx : gx = (1 - 1 / (1 + x) ^ 2) / 2) :
    gx - x + 3 * x ^ 2 / 2 = Rm2 := by
  subst egx eRm2
  field_simp
  ring

/-- For x > 0, subtracting x − 3x²/2 + 2x³ from g(x) leaves Rm3 = −x⁴(5+4x)/(2(1+x)²). -/
theorem scaled_energy_remainder_after_cubic_term (x Rm3 gx : ℝ) (hx : 0 < x) (eRm3 : Rm3 = (-x ^ 4) * (5 + 4 * x) / (2 * (1 + x) ^ 2))
    (egx : gx = (1 - 1 / (1 + x) ^ 2) / 2) :
    gx - x + 3 * x ^ 2 / 2 - 2 * x ^ 3 = Rm3 := by
  subst egx eRm3
  field_simp
  ring

/-- For positive offset y and time tt, the relative phase is exactly 2π(y·tt/Tc − y²·tt/Tr + y³·tt/Ts) plus 2πn·(tt/Tc) times the remainder −x⁴(5+4x)/(2(1+x)²) at x = y/n. -/
theorem relative_phase_eq_three_time_scales_plus_remainder (n Zs y tt En Tc Tr Ts : ℝ) (hn : 0 < n) (hZs : 0 < Zs) (hy : 0 < y) (htt : 0 < tt)
    (eEn : En = (-Zs ^ 2) / (2 * n ^ 2)) (eTc : Tc = 2 * π * n ^ 3 / Zs ^ 2)
    (eTr : Tr = 2 * n / 3 * Tc) (eTs : Ts = 3 * n / 4 * Tr) :
    ((-Zs ^ 2) / (2 * (n + y) ^ 2) - En) * tt = 2 * π * (y * tt / Tc - y ^ 2 * tt / Tr + y ^ 3 * tt / Ts) + 2 * π * n * (tt / Tc) * ((-(y / n) ^ 4) * (5 + 4 * (y / n)) / (2 * (1 + y / n) ^ 2)) := by
  subst eTs eTr eTc eEn
  field_simp
  ring

/-- Half the revival time equals n/3 Kepler periods. -/
theorem half_revival_time_in_kepler_periods (n Zs Tc Tr : ℝ) (hn : 0 < n) (hZs : 0 < Zs) (eTc : Tc = 2 * π * n ^ 3 / Zs ^ 2)
    (eTr : Tr = 2 * n / 3 * Tc) :
    Tr / 2 = n * Tc / 3 := by
  subst eTr eTc
  ring

/-- The ratio of one sixth of the super-revival time to half the revival time is n/4. -/
theorem ratio_of_sixth_super_revival_to_half_revival (n Zs Tc Tr Ts : ℝ) (hn : 0 < n) (hZs : 0 < Zs) (eTc : Tc = 2 * π * n ^ 3 / Zs ^ 2)
    (eTr : Tr = 2 * n / 3 * Tc) (eTs : Ts = 3 * n / 4 * Tr) :
    Ts / 6 / (Tr / 2) = n / 4 := by
  subst eTs eTr eTc
  field_simp
  ring

end KeplerRevivalAndSuperRevivalTimes
